import Mathlib

/-!
# Aspect ratio and open cross-section of a trench during bottom-up fill

A long trench of width w and depth H has vertical walls, a flat floor and masked surroundings. The floor rises at constant rate v_b and each wall advances inward at constant rate v_s, all fronts staying planar. At time t the open depth is H − v_b·t and the open width is w − 2v_s·t, which would vanish at t_c = w/(2v_s).

In the theorems, q = v_b·w/(2v_s·H) is the ratio of t_c to the time H/v_b the floor needs to reach the mouth, x = t/t_c is the reduced time, and ep = 1 − x is the remaining fraction of t_c. While the trench is open, its aspect ratio (open depth over open width) in units of H/w is (1 − q·x)/(1 − x), and the open fraction of its cross-section is (1 − x)(1 − q·x).
-/

open Real

namespace AspectRatioAndOpenCrossSection

/-- For q > 0 and x > 0 with x ≠ 1, the aspect ratio in units of H/w, (1 − q·x)/(1 − x), equals the constant q plus the term (1 − q)/(1 − x). -/
theorem aspect_ratio_eq_constant_plus_pole (x q : ℝ) (hx : 0 < x) (hq : 0 < q) (hne : 1 - x ≠ 0) :
    (1 - q * x) / (1 - x) = q + (1 - q) / (1 - x) := by
  field_simp
  ring

/-- For q > 0, the derivative of the aspect ratio in units of H/w with respect to the reduced time x is 1 − q at the start of growth, x = 0. -/
theorem aspect_ratio_initial_slope (q : ℝ) (hq : 0 < q) :
    deriv (fun x ↦ (1 - q * x) / (1 - x)) 0 = 1 - q := by
  have hder : HasDerivAt (fun x ↦ (1 - q * x) / (1 - x)) _ 0 :=
    (((hasDerivAt_id' _).const_mul q).const_sub 1).fun_div ((hasDerivAt_id' _).const_sub 1) (by positivity)
  rw [hder.deriv]
  ring

/-- For q > 0 and ep > 0, the open fraction of the cross-section, (1 − x)(1 − q·x) at x = 1 − ep, equals the linear term (1 − q)·ep plus the quadratic term q·ep². -/
theorem open_fraction_eq_linear_plus_quadratic_in_remaining_time (q ep : ℝ) (hq : 0 < q) (hep : 0 < ep) :
    (1 - (1 - ep)) * (1 - q * (1 - ep)) = (1 - q) * ep + q * ep ^ 2 := by
  ring

end AspectRatioAndOpenCrossSection
